import Mathlib

/-!
# Bending energy of bonded wafers at the edge roll-off

Two wafers are bonded face to face, and near the rim their natural faces curve apart. Each wafer is treated there as a thin plate in cylindrical bending, without membrane forces or interface shear. D1 and D2 are the bending stiffnesses of the two wafers. In the first theorem, k is the second derivative of the natural gap with respect to the radial distance; the natural gap is the distance between the unstressed faces when the bonded interior is in contact.

The second theorem concerns a (001) silicon wafer whose edge normal is [110]. There k is the in-plane strain along the edge normal, with no strain along the edge, and c11, c12 and c44 are the cubic elastic constants C₁₁, C₁₂ and C₄₄. The strain through the thickness is −c12·k/c11, for which the normal stress on the faces vanishes.
-/

open Real

namespace BendingEnergyOfBondedWafersAt

/-- If wafer 1 takes the share D2/(D1 + D2) of the gap curvature k and wafer 2 takes the rest, their total bending energy per unit area is half the series stiffness D1·D2/(D1 + D2) times k². -/
theorem bending_energy_of_shared_gap_curvature (D1 D2 k : ℝ) (hD1 : 0 < D1) (hD2 : 0 < D2) (hk : 0 < k) :
    D1 * (D2 * k / (D1 + D2)) ^ 2 / 2 + D2 * (k - D2 * k / (D1 + D2)) ^ 2 / 2 = D1 * D2 / (D1 + D2) * k ^ 2 / 2 := by
  field_simp
  ring

/-- With the thickness strain −c12·k/c11, the elastic energy density for bending along [110] is E′k²/2, where the effective modulus is E′ = (c11 + c12)/2 + c44 − c12²/c11. -/
theorem strain_energy_density_for_110_edge_normal (k c11 c12 c44 : ℝ) (hk : 0 < k) (hc11 : 0 < c11) (hc12 : 0 < c12) (hc44 : 0 < c44) :
    c11 * (k ^ 2 / 2 + ((-c12) * k / c11) ^ 2) / 2 + c12 * (k ^ 2 / 4 + k * ((-c12) * k / c11)) + c44 * k ^ 2 / 2 = ((c11 + c12) / 2 + c44 - c12 ^ 2 / c11) * k ^ 2 / 2 := by
  field_simp
  ring

end BendingEnergyOfBondedWafersAt
